import Mathlib

/-!
# The Y-function of a field-effect transistor: mobility attenuation and series resistance

A field-effect transistor with gate voltage vg, threshold vt and drain voltage vd carries drift current cur (I) between constant source and drain resistances rs, rd. Channel charge is linear in the local overdrive; mobility is μ₀/(1+t0·u), with u the mean overdrive of the channel ends. The gain factor b is μ₀CW/L (gate capacitance per area C, width W, length L); b1, b2 belong to two lengths. Both x and xx denote the overdrive vg−vt−vd/2. Equal contacts of total resistance r give I = b·vd·x/(1+th·x), with th = t0+b·r. The Y-function is Y = I/√gₘ, with transconductance gₘ = dI/dx at fixed vd. Where the slope s of Y appears, b instead denotes the constant term of 1/I. Currents ia and ib, read at vg+hs and vg−hs, define the finite-step form Yₕ² = 2·hs·ia·ib/(ia−ib).
-/

open Real

namespace TheYFunctionOfAField

/-- With the channel ends at the potentials cur·rs and vd − cur·rd, the mean overdrive equals vg − vt − vd/2 plus the term cur·(rd − rs)/2. -/
theorem mean_overdrive_in_terminal_voltages (vd rs rd cur vg vt : ℝ) (hvd : 0 < vd) (hrs : 0 < rs) (hrd : 0 < rd) (hcur : 0 < cur)
    (hvg : 0 < vg) (hvt : 0 < vt) :
    vg - vt - (cur * rs + vd - cur * rd) / 2 = vg - vt - vd / 2 + cur * (rd - rs) / 2 := by
  ring

/-- The current I = b·vd·x/(1 + (t0 + b·r)·x) satisfies I = b·x·(vd − I·r)/(1 + t0·x), the channel equation with equal contacts of total resistance r. -/
theorem current_solves_equation_with_equal_contacts (x b vd t0 r : ℝ) (hx : 0 < x) (hb : 0 < b) (hvd : 0 < vd) (ht0 : 0 < t0) (hr : 0 < r) :
    b * x * (vd - b * vd * x / (1 + (t0 + b * r) * x) * r) / (1 + t0 * x) = b * vd * x / (1 + (t0 + b * r) * x) := by
  field_simp
  ring

/-- The total resistance vd/I is the sum of the constant-mobility channel resistance 1/(b·x), the attenuation term t0/b and the contact resistance r. -/
theorem total_resistance_splits_into_three_terms (x b vd t0 r : ℝ) (hx : 0 < x) (hb : 0 < b) (hvd : 0 < vd) (ht0 : 0 < t0) (hr : 0 < r) :
    vd / (b * vd * x / (1 + (t0 + b * r) * x)) = 1 / (b * x) + t0 / b + r := by
  field_simp
  ring

/-- The derivative of the current b·vd·x/(1 + th·x) with respect to the overdrive x is b·vd/(1 + th·x)². -/
theorem transconductance_of_attenuated_current (x b vd th : ℝ) (hx : 0 < x) (hb : 0 < b) (hvd : 0 < vd) (hth : 0 < th) :
    deriv (fun x ↦ b * vd * x / (1 + th * x)) x = b * vd / (1 + th * x) ^ 2 := by
  have hder : HasDerivAt (fun x ↦ b * vd * x / (1 + th * x)) _ x :=
    ((hasDerivAt_id' _).const_mul (b * vd)).fun_div (((hasDerivAt_id' _).const_mul th).const_add 1) (by positivity)
  rw [hder.deriv]
  ring

/-- Minus the derivative of the total resistance with respect to x, divided by vd, equals 1/(b·vd·x²). This quantity, which is 1/Y², contains neither t0 nor r. -/
theorem resistance_slope_independent_of_attenuation_and_contacts (x b vd t0 r : ℝ) (hx : 0 < x) (hb : 0 < b) (hvd : 0 < vd) (ht0 : 0 < t0) (hr : 0 < r) :
    (-deriv (fun x ↦ 1 / (b * x) + t0 / b + r) x) / vd = 1 / (b * vd * x ^ 2) := by
  have hder : HasDerivAt (fun x ↦ 1 / (b * x) + t0 / b + r) _ x :=
    (((hasDerivAt_const _ 1).fun_div ((hasDerivAt_id' _).const_mul b) (by positivity)).add_const (t0 / b)).add_const r
  rw [hder.deriv]
  field_simp
  ring

/-- For the current I = s²·x/(1 + s²·b·x), the derivative of 1/I with respect to x is −1/(s²·x²), whatever the positive constant term b of 1/I. -/
theorem reciprocal_current_slope_independent_of_constant_term (x b s : ℝ) (hx : 0 < x) (hb : 0 < b) (hs : 0 < s) :
    deriv (fun x ↦ (1 + s ^ 2 * b * x) / (s ^ 2 * x)) x = (-1) / (s ^ 2 * x ^ 2) := by
  have hder : HasDerivAt (fun x ↦ (1 + s ^ 2 * b * x) / (s ^ 2 * x)) _ x :=
    (((hasDerivAt_id' _).const_mul (s ^ 2 * b)).const_add 1).fun_div ((hasDerivAt_id' _).const_mul (s ^ 2)) (by positivity)
  rw [hder.deriv]
  field_simp
  ring

/-- The tangent to the transfer curve at the overdrive x reaches zero current at the overdrive x − I/gₘ = −th·x². -/
theorem tangent_intercept_eq_neg_attenuation_mul_overdrive_sq (x b vd th : ℝ) (hx : 0 < x) (hb : 0 < b) (hvd : 0 < vd) (hth : 0 < th)
    (hne : deriv (fun x ↦ b * vd * x / (1 + th * x)) x ≠ 0) :
    x - b * vd * x / (1 + th * x) / deriv (fun x ↦ b * vd * x / (1 + th * x)) x = (-th) * x ^ 2 := by
  have hder : HasDerivAt (fun x ↦ b * vd * x / (1 + th * x)) _ x :=
    ((hasDerivAt_id' _).const_mul (b * vd)).fun_div (((hasDerivAt_id' _).const_mul th).const_add 1) (by positivity)
  rw [hder.deriv]
  field_simp
  ring

/-- The total attenuation coefficient th equals b·vd/I − 1/x, where I is the current at the overdrive x. -/
theorem attenuation_coefficient_from_current (x b vd th : ℝ) (hx : 0 < x) (hb : 0 < b) (hvd : 0 < vd) (hth : 0 < th) :
    b * vd / (b * vd * x / (1 + th * x)) - 1 / x = th := by
  field_simp
  ring

/-- For two transistors sharing t0 and r, with total attenuation coefficients th₁ = t0 + b1·r and th₂ = t0 + b2·r, the combination b1·th₂ − b2·th₁ equals t0·(b1 − b2). -/
theorem two_length_combination_cancels_contact_resistance (t0 r b1 b2 : ℝ) (ht0 : 0 < t0) (hr : 0 < r) (hb1 : 0 < b1) (hb2 : 0 < b2) :
    b1 * (t0 + b2 * r) - b2 * (t0 + b1 * r) = t0 * (b1 - b2) := by
  ring

/-- The derivative of ln Yₕ with respect to the current ia, read at the higher gate voltage, is −Yₕ²/(4·hs·ia²). -/
theorem log_finite_step_y_derivative_in_upper_reading (hs ib ia : ℝ) (hhs : 0 < hs) (hib : 0 < ib) (hia : 0 < ia) (hne : ia - ib ≠ 0) :
    deriv (fun ia ↦ log (2 * hs * ia * ib / (ia - ib)) / 2) ia = (-(2 * hs * ia * ib / (ia - ib))) / (4 * hs * ia ^ 2) := by
  have hder : HasDerivAt (fun ia ↦ log (2 * hs * ia * ib / (ia - ib)) / 2) _ ia :=
    (((((hasDerivAt_id' _).const_mul (2 * hs)).mul_const ib).fun_div ((hasDerivAt_id' _).sub_const ib) hne).log (by positivity)).div_const 2
  rw [hder.deriv]
  field_simp
  ring

/-- The derivative of ln Yₕ with respect to the current ib, read at the lower gate voltage, is Yₕ²/(4·hs·ib²). -/
theorem log_finite_step_y_derivative_in_lower_reading (hs ib ia : ℝ) (hhs : 0 < hs) (hib : 0 < ib) (hia : 0 < ia) (hne : ia - ib ≠ 0) :
    deriv (fun ib ↦ log (2 * hs * ia * ib / (ia - ib)) / 2) ib = 2 * hs * ia * ib / (ia - ib) / (4 * hs * ib ^ 2) := by
  have hder : HasDerivAt (fun ib ↦ log (2 * hs * ia * ib / (ia - ib)) / 2) _ ib :=
    ((((hasDerivAt_id' _).const_mul (2 * hs * ia)).fun_div ((hasDerivAt_id' _).const_sub ia) hne).log (by positivity)).div_const 2
  rw [hder.deriv]
  field_simp
  ring

/-- The squared noise coefficient (Yₕ²/4)²·(1/ia⁴ + 1/ib⁴), with Yₕ² = b·vd·(xx² − hs²) and the model currents at xx ± hs, equals the square of (1 + th·xx)²/(2√2·b·vd) when hs is set to zero. -/
theorem squared_noise_coefficient_at_zero_step (b vd th xx : ℝ) (hb : 0 < b) (hvd : 0 < vd) (hth : 0 < th) (hxx : 0 < xx)
    (hne : b * vd * (xx + 0) ≠ 0) (hne1 : b * vd * (xx - 0) ≠ 0) :
    (b * vd * (xx ^ 2 - 0 ^ 2) / 4) ^ 2 * (((1 + th * (xx + 0)) / (b * vd * (xx + 0))) ^ 4 + ((1 + th * (xx - 0)) / (b * vd * (xx - 0))) ^ 4) = ((1 + th * xx) ^ 2 / (2 * √2 * b * vd)) ^ 2 := by
  grind

end TheYFunctionOfAField
